import Mathlib

/-!
# Thermal response of a radiating wafer

A wafer with a single uniform temperature absorbs a fixed flux and loses heat by radiation from its front and back faces. Both faces radiate freely, and their emittances and the wafer's heat capacity are taken as constant. The rate of change of the temperature is then (g0 − sg·em·x⁴)/cd.

Here x is the absolute temperature of the wafer, sg the Stefan–Boltzmann constant, and em the sum of the total hemispherical emittances of the two faces. The absorbed flux per wafer area is g0, and cd is the heat capacity per wafer area, that is, density times heat capacity per mass times thickness. In the second theorem, x is the steady temperature and dl is a positive deviation from it, so that the wafer has the temperature x + dl.
-/

open Real

namespace ThermalResponseOfARadiatingWafer

/-- The derivative of the wafer's rate of temperature change with respect to its temperature x, at fixed absorbed flux, is −4·sg·em·x³/cd. -/
theorem deriv_temperature_rate_wrt_temperature (x em sg cd g0 : ℝ) (hx : 0 < x) (hem : 0 < em) (hsg : 0 < sg) (hcd : 0 < cd)
    (hg0 : 0 < g0) :
    deriv (fun x ↦ (g0 - sg * em * x ^ 4) / cd) x = (-4) * sg * em * x ^ 3 / cd := by
  have hder : HasDerivAt (fun x ↦ (g0 - sg * em * x ^ 4) / cd) _ x :=
    ((((hasDerivAt_id' _).fun_pow 4).const_mul (sg * em)).const_sub g0).div_const cd
  rw [hder.deriv]
  ring

/-- When the temperature is higher than x by dl, its fourth power is higher by exactly the linear term 4x³·dl times the factor 1 + 3dl/(2x) + dl²/x² + dl³/(4x³). -/
theorem fourth_power_temperature_difference (x dl : ℝ) (hx : 0 < x) (hdl : 0 < dl) :
    (x + dl) ^ 4 - x ^ 4 = 4 * x ^ 3 * dl * (1 + 3 * dl / (2 * x) + dl ^ 2 / x ^ 2 + dl ^ 3 / (4 * x ^ 3)) := by
  field_simp
  ring

end ThermalResponseOfARadiatingWafer
